import Mathlib

/-!
# Valley circular dichroism in a two-band massive Dirac model

Two valleys τ = ±1 have the Hamiltonian H = at(τkₓσₓ + k_yσ_y) + (D/2)σ_z, with lattice constant a, hopping energy t and gap D. Electrons are independent, the lower band is full and the upper band empty. Weak circularly polarised light (s = ±1, with s = +1 rotating from x towards y) falls along the layer's normal and couples by minimal substitution.

Fermi's golden rule gives absorption rates proportional to (1 + sτc)², where c = D/ε and ε = √(D² + 4a²t²k²) is the transition energy at wave vector k. The degree of circular polarisation, the difference of the s = +1 and s = −1 rates over their sum, is η = 2τc/(1 + c²). These expressions are taken as given.

In the theorems, D is the gap, w is the photon energy ħω (equal to ε on resonance), and x is the ratio c.
-/

open Real

namespace ValleyCircularDichroismInATwo

/-- For positive gap D and photon energy w, the degree of circular polarisation 2c/(1 + c²) of valley τ = +1, evaluated at c = D/w, equals 2Dw/(D² + w²). -/
theorem polarisation_degree_in_terms_of_photon_energy (D w : ℝ) (hD : 0 < D) (hw : 0 < w) :
    2 * (D / w) / (1 + (D / w) ^ 2) = 2 * D * w / (D ^ 2 + w ^ 2) := by
  field_simp
  ring

/-- For a positive ratio x of gap to transition energy, with s = +1 absorption weights (1 + x)² in valley τ = +1 and (1 − x)² in valley τ = −1, the fraction belonging to valley τ = +1 equals (1 + η)/2. Here η = 2x/(1 + x²) is that valley's degree of circular polarisation. -/
theorem valley_excitation_fraction_eq_half_one_add_polarisation_degree (x : ℝ) (hx : 0 < x) (hne : (1 + x) ^ 2 + (1 - x) ^ 2 ≠ 0) :
    (1 + x) ^ 2 / ((1 + x) ^ 2 + (1 - x) ^ 2) = (1 + 2 * x / (1 + x ^ 2)) / 2 := by
  field_simp
  ring

end ValleyCircularDichroismInATwo
